import Mathlib

/-!
# First-order temperature sensitivity of NF₃ removal in a heated reactor

Gas parcels carrying NF₃ spend a time τ in a hot zone of mean temperature T and exchange no NF₃. Removal is first order, with rate constant k = A exp[−E/(R(T + δ))], where A and E are constants, R is the gas constant and δ is a parcel's temperature deviation. At δ = 0, k = k₀.

In the theorems, bb = E/(RT) > 0 is the reduced activation energy, y = bb·δ/T is the scaled temperature deviation, and Ds = k₀τ > 0 is the Damköhler number. Then k/k₀ = exp[y/(1 + y/bb)]. The penetration p is the fraction of NF₃ that survives. For a parcel that keeps the same deviation throughout its passage, p = exp(−kτ) = exp(−Ds·k/k₀). The hypothesis hne says that the denominator 1 + y/bb is nonzero at y = 0.
-/

open Real

namespace FirstOrderTemperatureSensitivityOfNf

/-- The derivative of the relative rate constant k/k₀ = exp[y/(1 + y/bb)] with respect to the scaled temperature deviation y equals 1 at y = 0. -/
theorem relative_rate_constant_slope_at_mean_temperature (bb : ℝ) (hbb : 0 < bb) (hne : 1 + 0 / bb ≠ 0) :
    deriv (fun y ↦ exp (y / (1 + y / bb))) 0 = 1 := by
  have hder : HasDerivAt (fun y ↦ exp (y / (1 + y / bb))) _ 0 :=
    ((hasDerivAt_id' _).fun_div (((hasDerivAt_id' _).div_const bb).const_add 1) (by positivity)).exp
  rw [hder.deriv]
  norm_num

/-- For a parcel that keeps the same scaled temperature deviation y throughout its passage, the derivative of the penetration with respect to y equals −Ds·exp(−Ds) at y = 0. -/
theorem fixed_deviation_penetration_slope_at_mean_temperature (bb Ds : ℝ) (hbb : 0 < bb) (hDs : 0 < Ds) (hne : 1 + 0 / bb ≠ 0) :
    deriv (fun y ↦ exp ((-Ds) * exp (y / (1 + y / bb)))) 0 = (-Ds) * exp (-Ds) := by
  have hder : HasDerivAt (fun y ↦ exp ((-Ds) * exp (y / (1 + y / bb)))) _ 0 :=
    (((hasDerivAt_id' _).fun_div (((hasDerivAt_id' _).div_const bb).const_add 1) (by positivity)).exp.const_mul (-Ds)).exp
  rw [hder.deriv]
  simp
  ring

end FirstOrderTemperatureSensitivityOfNf
